import Mathlib

/-!
# Breakdown order in a ramped two-layer dielectric stack

A gate voltage V, ramped at rate rs, drives an initially uncharged stack: an interlayer on a grounded substrate, under a high-k layer. Their interface is one node at potential φ, with charge per area q = (p1+p2)φ − p2·V. Each layer insulates until its breakdown field is reached, then keeps its capacitance and acquires conductance per area gs.

For interlayer and high-k layer respectively, ka, kb are relative permittivities, ta, tb thicknesses, Ea, Eb breakdown fields, p1 = ε₀ka/ta, p2 = ε₀kb/tb capacitances per area, and Us = Ea·ta, Ws = Eb·tb failure voltages. The intact interlayer takes the fraction a = p2/(p1+p2) of V. Define V₁ = p1·Us·(1/p1+1/p2) and V₂ = p2·Ws·(1/p1+1/p2).

When the interlayer fails first, s is the time since its failure. Vs is the gate voltage (its value at s = 0 in the time-dependent theorem). All theorem variables are positive.
-/

open Real

namespace BreakdownOrderInARampedTwo

/-- With the gate voltage Vs + rs·s and the node potential φ(s) = p2·rs/gs + (Us − p2·rs/gs)·exp(−gs·s/(p1+p2)), the node charge obeys the leakage equation dq/ds = −gs·φ. -/
theorem node_potential_solves_leakage_equation (p1 p2 Vs Us gs rs s : ℝ) (hp1 : 0 < p1) (hp2 : 0 < p2) (hVs : 0 < Vs) (hUs : 0 < Us)
    (hgs : 0 < gs) (hrs : 0 < rs) (hs : 0 < s) :
    deriv (fun s ↦ (p1 + p2) * (p2 * rs / gs + (Us - p2 * rs / gs) * exp ((-gs) * s / (p1 + p2))) - p2 * (Vs + rs * s)) s = (-gs) * (p2 * rs / gs + (Us - p2 * rs / gs) * exp ((-gs) * s / (p1 + p2))) := by
  have hder : HasDerivAt (fun s ↦ (p1 + p2) * (p2 * rs / gs + (Us - p2 * rs / gs) * exp ((-gs) * s / (p1 + p2))) - p2 * (Vs + rs * s)) _ s :=
    ((((((hasDerivAt_id' _).const_mul (-gs)).div_const (p1 + p2)).exp.const_mul (Us - p2 * rs / gs)).const_add (p2 * rs / gs)).const_mul (p1 + p2)).fun_sub ((((hasDerivAt_id' _).const_mul rs).const_add Vs).const_mul p2)
  rw [hder.deriv]
  field_simp
  ring

/-- The fraction a of the voltage that the ramp adds in one relaxation time (p1+p2)/gs equals p2·rs/gs, the constant term of the node potential φ(s). -/
theorem divider_share_of_ramp_in_one_relaxation_time (p1 p2 gs rs : ℝ) (hp1 : 0 < p1) (hp2 : 0 < p2) (hgs : 0 < gs) (hrs : 0 < rs) :
    p2 / (p1 + p2) * rs * (p1 + p2) / gs = p2 * rs / gs := by
  field_simp

/-- In the intact stack at gate voltage Vs, the interlayer field a·Vs/ta equals Vs/(ta + tb·ka/kb). -/
theorem interlayer_field_from_capacitive_divider (Vs ka kb ta tb : ℝ) (hVs : 0 < Vs) (hka : 0 < ka) (hkb : 0 < kb) (hta : 0 < ta)
    (htb : 0 < tb) :
    kb / tb / (ka / ta + kb / tb) * Vs / ta = Vs / (ta + tb * ka / kb) := by
  field_simp
  ring

/-- The ratio of the threshold gate voltages V₁ = Ea·(ta + tb·ka/kb) and V₂ = Eb·(tb + ta·kb/ka) equals (Ea/Eb)/(kb/ka), whatever the thicknesses. -/
theorem threshold_ratio_independent_of_thicknesses (ka kb ta tb Ea Eb : ℝ) (hka : 0 < ka) (hkb : 0 < kb) (hta : 0 < ta) (htb : 0 < tb)
    (hEa : 0 < Ea) (hEb : 0 < Eb) :
    Ea * (ta + tb * ka / kb) / (Eb * (tb + ta * kb / ka)) = Ea / Eb / (kb / ka) := by
  field_simp
  ring

/-- The high-k field V₁/tb, with the interlayer shorted at gate voltage V₁, divided by the interlayer's breakdown field Ea, equals ka/kb + ta/tb. -/
theorem high_k_field_ratio_with_shorted_interlayer (ka kb ta tb Ea : ℝ) (hka : 0 < ka) (hkb : 0 < kb) (hta : 0 < ta) (htb : 0 < tb)
    (hEa : 0 < Ea) :
    Ea * (ta + tb * ka / kb) / (Ea * tb) = ka / kb + ta / tb := by
  field_simp
  ring

/-- At gate voltage V₁, the gate charge per area with the interlayer shorted, p2·V₁, exceeds that of the intact stack, p1·Us, by p2·Us. -/
theorem gate_charge_increase_when_interlayer_shorts (p1 p2 Us : ℝ) (hp1 : 0 < p1) (hp2 : 0 < p2) (hUs : 0 < Us) :
    p2 * p1 * Us * (1 / p1 + 1 / p2) - p1 * Us = p2 * Us := by
  field_simp
  ring

end BreakdownOrderInARampedTwo
